import Mathlib

/-!
# Band edges of a nearest-neighbour chain with overlap

A real, normalised orbital is repeated along an infinite line with spacing a. The Fock operator is fixed and invariant under translation by a, and only on-site and nearest-neighbour matrix elements are kept. In the theorems, al is the on-site Fock element α, be is the Fock element β between neighbours, s is the overlap of neighbouring orbitals, and x = cos ka, where k is the wave number. For Bloch waves the Roothaan equations give the band energy ε = (α + 2βx)/(1 + 2sx), which is taken as given here. The model has |s| < 1/2, and its band edges lie at the zone centre (k = 0, x = 1) and the zone edge (k = π/a, x = −1).
-/

open Real

namespace BandEdgesOfANearestNeighbour

/-- For s > 0 and x > 0, the derivative of the band energy with respect to x = cos ka is 2(β − αs)/(1 + 2sx)². -/
theorem band_energy_deriv_wrt_cos_ka (al be s x : ℝ) (hs : 0 < s) (hx : 0 < x) :
    deriv (fun x ↦ (al + 2 * be * x) / (1 + 2 * s * x)) x = 2 * (be - al * s) / (1 + 2 * s * x) ^ 2 := by
  have hder : HasDerivAt (fun x ↦ (al + 2 * be * x) / (1 + 2 * s * x)) _ x :=
    (((hasDerivAt_id' _).const_mul (2 * be)).const_add al).fun_div (((hasDerivAt_id' _).const_mul (2 * s)).const_add 1) (by positivity)
  rw [hder.deriv]
  ring

/-- For s > 0 and s ≠ 1/2, the energy at the zone centre, (α + 2β)/(1 + 2s), minus the energy at the zone edge, (α − 2β)/(1 − 2s), equals 4(β − αs)/(1 − 4s²). -/
theorem zone_centre_minus_zone_edge_energy (al be s : ℝ) (hs : 0 < s) (hne : 1 - 2 * s ≠ 0) (hne1 : 1 - 4 * s ^ 2 ≠ 0) :
    (al + 2 * be) / (1 + 2 * s) - (al - 2 * be) / (1 - 2 * s) = 4 * (be - al * s) / (1 - 4 * s ^ 2) := by
  grind

/-- For s > 0 and s ≠ 1/2, the mean of the energies at the zone centre and the zone edge equals α − 4(β − αs)s/(1 − 4s²). -/
theorem mean_of_zone_centre_and_zone_edge_energies (al be s : ℝ) (hs : 0 < s) (hne : 1 - 2 * s ≠ 0) (hne1 : 1 - 4 * s ^ 2 ≠ 0) :
    ((al + 2 * be) / (1 + 2 * s) + (al - 2 * be) / (1 - 2 * s)) / 2 = al - 4 * (be - al * s) * s / (1 - 4 * s ^ 2) := by
  grind

end BandEdgesOfANearestNeighbour
